import Mathlib

/-!
# The crossover from AlCl₃ to AlCl over an aluminium source

An ideal gas of AlCl, AlCl₃ and inert carrier is in equilibrium with pure, excess aluminium: 3 AlCl(g) = AlCl₃(g) + 2 Al(l). The standard reaction enthalpy is −Hs and entropy −Ss, with Hs, Ss positive constants. Rs is the gas constant, Ts the temperature, p0s the standard pressure. With p₁, p₃ the partial pressures of AlCl and AlCl₃, the equilibrium constant is K = p₃·p0s²/p₁³, and rs = p₃/p₁. At the crossover temperature T× = Hs/Ds both chlorides have the same pressure p, where Ds = Ss + 2·Rs·ln(p0s/p). The symbol ps stands for p, p₁ + p₃ or p₁ + 3p₃, as each comment specifies. The metal melts at Tms with constant molar enthalpy of fusion Ls. The solid's activity a relative to the liquid obeys ln a = −(Ls/Rs)(1/Ts − 1/Tms). Over the solid, K/a² replaces K.
-/

open Real

namespace TheCrossoverFromAlclToAlcl

/-- With the standard reaction Gibbs energy ΔG° = −Hs + Ts·Ss, the derivative of ln K = −ΔG°/(Rs·Ts) with respect to the temperature Ts is −Hs/(Rs·Ts²). -/
theorem log_equilibrium_constant_temperature_derivative (Hs Ss Rs Ts : ℝ) (hHs : 0 < Hs) (hSs : 0 < Ss) (hRs : 0 < Rs) (hTs : 0 < Ts) :
    deriv (fun Ts ↦ (-((-Hs) + Ts * Ss)) / (Rs * Ts)) Ts = (-Hs) / (Rs * Ts ^ 2) := by
  have hder : HasDerivAt (fun Ts ↦ (-((-Hs) + Ts * Ss)) / (Rs * Ts)) _ Ts :=
    (((hasDerivAt_id' _).mul_const Ss).const_add (-Hs)).fun_neg.fun_div ((hasDerivAt_id' _).const_mul Rs) (by positivity)
  rw [hder.deriv]
  field_simp
  ring

/-- Here ps is the sum p₁ + p₃ of the chloride pressures. With p₁ = ps/(1 + rs) and p₃ = rs·ps/(1 + rs), the quotient p₃/p₁³ equals rs(1 + rs)²/ps². -/
theorem pressure_quotient_at_fixed_chloride_pressure_sum (ps rs : ℝ) (hps : 0 < ps) (hrs : 0 < rs) :
    rs * ps / (1 + rs) / (ps / (1 + rs)) ^ 3 = rs * (1 + rs) ^ 2 / ps ^ 2 := by
  field_simp

/-- For the factor rs(1 + rs)² of the pressure quotient at fixed p₁ + p₃, rs times the derivative of its logarithm with respect to rs equals (1 + 3·rs)/(1 + rs). -/
theorem logarithmic_derivative_of_composition_factor (rs : ℝ) (hrs : 0 < rs) :
    rs * deriv (fun rs ↦ log (rs * (1 + rs) ^ 2)) rs = (1 + 3 * rs) / (1 + rs) := by
  have hder : HasDerivAt (fun rs ↦ log (rs * (1 + rs) ^ 2)) _ rs :=
    ((hasDerivAt_id' _).fun_mul (((hasDerivAt_id' _).const_add 1).fun_pow 2)).log (by positivity)
  rw [hder.deriv]
  field_simp
  ring

/-- Here ps is the pressure of each chloride at the crossover. For T× = Hs/(Ss + 2·Rs·ln(p0s/ps)) with nonzero denominator, ps·dT×/dps equals 2·Rs·T×²/Hs. -/
theorem crossover_temperature_log_pressure_derivative (Hs Ss Rs ps p0s : ℝ) (hHs : 0 < Hs) (hSs : 0 < Ss) (hRs : 0 < Rs) (hps : 0 < ps)
    (hp0s : 0 < p0s) (hne : Ss + 2 * Rs * log (p0s / ps) ≠ 0) :
    ps * deriv (fun ps ↦ Hs / (Ss + 2 * Rs * log (p0s / ps))) ps = 2 * Rs * (Hs / (Ss + 2 * Rs * log (p0s / ps))) ^ 2 / Hs := by
  have hder : HasDerivAt (fun ps ↦ Hs / (Ss + 2 * Rs * log (p0s / ps))) _ ps :=
    (hasDerivAt_const _ Hs).fun_div (((((hasDerivAt_const _ p0s).fun_div (hasDerivAt_id' _) (by positivity)).log (by positivity)).const_mul (2 * Rs)).const_add Ss) hne
  rw [hder.deriv]
  field_simp
  ring

/-- Here ps is the chlorine content p₁ + 3p₃. With p₁ = ps/(1 + 3·rs) and p₃ = rs·ps/(1 + 3·rs), the quotient p₃/p₁³ equals rs(1 + 3·rs)²/ps². -/
theorem pressure_quotient_at_fixed_chlorine_content (ps rs : ℝ) (hps : 0 < ps) (hrs : 0 < rs) :
    rs * ps / (1 + 3 * rs) / (ps / (1 + 3 * rs)) ^ 3 = rs * (1 + 3 * rs) ^ 2 / ps ^ 2 := by
  field_simp

/-- Adding the solid's activity term −2 ln a = 2(Ls/Rs)(1/Ts − 1/Tms) to ln K = Hs/(Rs·Ts) − Ss/Rs is the same as replacing Hs by Hs + 2·Ls and Ss by Ss + 2·Ls/Tms. -/
theorem solid_activity_shifts_enthalpy_and_entropy (Hs Ss Rs Ts Ls Tms : ℝ) (hHs : 0 < Hs) (hSs : 0 < Ss) (hRs : 0 < Rs) (hTs : 0 < Ts)
    (hLs : 0 < Ls) (hTms : 0 < Tms) :
    Hs / (Rs * Ts) - Ss / Rs + 2 * (Ls / Rs) * (1 / Ts - 1 / Tms) = (Hs + 2 * Ls) / (Rs * Ts) - (Ss + 2 * Ls / Tms) / Rs := by
  ring

/-- For positive Ds, the crossover temperature over the solid, (Hs + 2·Ls)/(Ds + 2·Ls/Tms), is the weighted mean of the crossover temperature Hs/Ds over the liquid and the melting temperature Tms, with weights Ds and 2·Ls/Tms respectively. -/
theorem crossover_over_solid_is_weighted_mean (Hs Ls Tms Ds : ℝ) (hHs : 0 < Hs) (hLs : 0 < Ls) (hTms : 0 < Tms) (hDs : 0 < Ds) :
    (Hs + 2 * Ls) / (Ds + 2 * Ls / Tms) = (Ds * (Hs / Ds) + 2 * Ls / Tms * Tms) / (Ds + 2 * Ls / Tms) := by
  field_simp

end TheCrossoverFromAlclToAlcl
